import Mathlib

/-!
# Haberkorn and Jones–Hore decay rates and lifetimes of a triplet biradical

A biradical born in a triplet state T recombines only through its singlet S, with rate constant k (Lam in the last theorem). Only these two states are kept: Q is their coupling and Dl the singlet energy minus the triplet energy, both as angular frequencies. The S–T coherence is damped at the rate gam, which is k/2 in the Haberkorn master equation and k in the Jones–Hore equation. Laplace transforming, with variable s, and eliminating the coherence gives the transfer function ws = w(s) = 2Q²(s + gam)/((s + gam)² + Dl²). For Q ≪ k the pair decays, to leading order, at the rate W = w(0). Its mean lifetime is 1/W + 2/k for any Q/k. These expressions are taken as given. WHs and WJs denote W for Haberkorn and Jones–Hore, and tHs and tJs the corresponding mean lifetimes.
-/

open Real

namespace HaberkornAndJonesHoreDecayRates

/-- For s > 0, the derivative of the transfer function w with respect to s equals w(s)/(s + gam) times the factor (Dl² − (s + gam)²)/(Dl² + (s + gam)²). -/
theorem transfer_function_derivative (Q gam s Dl ws : ℝ) (hQ : 0 < Q) (hgam : 0 < gam) (hs : 0 < s)
    (hne : (s + gam) ^ 2 + Dl ^ 2 ≠ 0) (hne1 : Dl ^ 2 + (s + gam) ^ 2 ≠ 0)
    (ews : ws = 2 * Q ^ 2 * (s + gam) / ((s + gam) ^ 2 + Dl ^ 2)) :
    deriv (fun s ↦ 2 * Q ^ 2 * (s + gam) / ((s + gam) ^ 2 + Dl ^ 2)) s = ws / (s + gam) * (Dl ^ 2 - (s + gam) ^ 2) / (Dl ^ 2 + (s + gam) ^ 2) := by
  subst ews
  have hder : HasDerivAt (fun s ↦ 2 * Q ^ 2 * (s + gam) / ((s + gam) ^ 2 + Dl ^ 2)) _ s :=
    (((hasDerivAt_id' _).add_const gam).const_mul (2 * Q ^ 2)).fun_div ((((hasDerivAt_id' _).add_const gam).fun_pow 2).add_const (Dl ^ 2)) hne
  rw [hder.deriv]
  field_simp
  ring

/-- With the coherence damping gam = k/2, the rate W = 2Q²·gam/(gam² + Dl²) equals the Haberkorn rate kQ²/((k/2)² + Dl²). -/
theorem rate_at_damping_half_k_eq_haberkorn_rate (k Q Dl WHs : ℝ) (hk : 0 < k) (hQ : 0 < Q) (hne : (k / 2) ^ 2 + Dl ^ 2 ≠ 0)
    (eWHs : WHs = k * Q ^ 2 / ((k / 2) ^ 2 + Dl ^ 2)) :
    2 * Q ^ 2 * (k / 2) / ((k / 2) ^ 2 + Dl ^ 2) = WHs := by
  subst eWHs
  ring

/-- With the coherence damping gam = k, the rate W = 2Q²·gam/(gam² + Dl²) equals the Jones–Hore rate 2kQ²/(k² + Dl²). -/
theorem rate_at_damping_k_eq_jones_hore_rate (k Q Dl WJs : ℝ) (hk : 0 < k) (hQ : 0 < Q) (hne : k ^ 2 + Dl ^ 2 ≠ 0)
    (eWJs : WJs = 2 * k * Q ^ 2 / (k ^ 2 + Dl ^ 2)) :
    2 * Q ^ 2 * k / (k ^ 2 + Dl ^ 2) = WJs := by
  subst eWJs
  ring

/-- At zero singlet–triplet gap, the Haberkorn rate equals 4Q²/k. -/
theorem haberkorn_rate_at_zero_gap (k Q : ℝ) (hk : 0 < k) (hQ : 0 < Q) (hne : (k / 2) ^ 2 + 0 ^ 2 ≠ 0) :
    k * Q ^ 2 / ((k / 2) ^ 2 + 0 ^ 2) = 4 * Q ^ 2 / k := by
  field_simp
  ring

/-- At zero singlet–triplet gap, the Jones–Hore rate equals 2Q²/k. -/
theorem jones_hore_rate_at_zero_gap (k Q : ℝ) (hk : 0 < k) (hQ : 0 < Q) (hne : k ^ 2 + 0 ^ 2 ≠ 0) :
    2 * k * Q ^ 2 / (k ^ 2 + 0 ^ 2) = 2 * Q ^ 2 / k := by
  field_simp
  ring

/-- With the Haberkorn rate for W, the mean lifetime 1/W + 2/k equals k/(4Q²) + (2 + Dl²/Q²)/k. -/
theorem haberkorn_mean_lifetime_explicit (k Q Dl WHs tHs : ℝ) (hk : 0 < k) (hQ : 0 < Q) (hne : (k / 2) ^ 2 + Dl ^ 2 ≠ 0)
    (hne1 : WHs ≠ 0) (eWHs : WHs = k * Q ^ 2 / ((k / 2) ^ 2 + Dl ^ 2))
    (etHs : tHs = k / (4 * Q ^ 2) + (2 + Dl ^ 2 / Q ^ 2) / k) :
    1 / WHs + 2 / k = tHs := by
  subst etHs eWHs
  field_simp
  ring

/-- With the Jones–Hore rate for W, the mean lifetime 1/W + 2/k equals k/(2Q²) + (2 + Dl²/(2Q²))/k. -/
theorem jones_hore_mean_lifetime_explicit (k Q Dl WJs tJs : ℝ) (hk : 0 < k) (hQ : 0 < Q) (hne : k ^ 2 + Dl ^ 2 ≠ 0)
    (hne1 : WJs ≠ 0) (eWJs : WJs = 2 * k * Q ^ 2 / (k ^ 2 + Dl ^ 2))
    (etJs : tJs = k / (2 * Q ^ 2) + (2 + Dl ^ 2 / (2 * Q ^ 2)) / k) :
    1 / WJs + 2 / k = tJs := by
  subst etJs eWJs
  field_simp
  ring

/-- For the same k and Q, the Haberkorn and Jones–Hore rates are equal at the singlet–triplet gap k/√2. -/
theorem rates_equal_at_gap_k_div_sqrt_two (k Q : ℝ) (hk : 0 < k) (hQ : 0 < Q) :
    k * Q ^ 2 / ((k / 2) ^ 2 + (k / √2) ^ 2) = 2 * k * Q ^ 2 / (k ^ 2 + (k / √2) ^ 2) := by
  field_simp
  rw [Real.sq_sqrt (by positivity)]
  ring

/-- For the same coupling Q and any gap Dl, the Jones–Hore rate with the singlet rate constant Lam/2 equals the Haberkorn rate with the singlet rate constant Lam. -/
theorem jones_hore_rate_at_half_rate_constant_eq_haberkorn_rate (Q Lam Dl : ℝ) (hQ : 0 < Q) (hLam : 0 < Lam) (hne : (Lam / 2) ^ 2 + Dl ^ 2 ≠ 0) :
    2 * (Lam / 2) * Q ^ 2 / ((Lam / 2) ^ 2 + Dl ^ 2) = Lam * Q ^ 2 / ((Lam / 2) ^ 2 + Dl ^ 2) := by
  ring

end HaberkornAndJonesHoreDecayRates
